import Mathlib

/-!
# Surface temperature and heat flux in a solid and a layered stack

Heat enters a solid steadily through its flat face, and the temperature rise varies along the face as a cosine of wavenumber s. Conductivities are constant and isotropic.

In the first theorem the solid is uniform with conductivity k, x is the position along the face and z the depth below it. The temperature rise is taken as exp(−s·z)·cos(s·x), with unit amplitude at the face.

In the second theorem a layer of conductivity k lies on a thick substrate of conductivity y, and r is the thermal resistance of the boundary between them (temperature step per unit flux). The layer's mean temperature per unit entering flux is taken in its thin-layer limit, 1/(k·s·b), where b = y/(k·(1 + r·y·s)) is k⁻¹s⁻¹ times the ratio of flux to temperature at the layer's bottom.
-/

open Real

namespace SurfaceTemperatureAndHeatFluxIn

/-- For the temperature rise exp(−s·z)·cos(s·x), the flux into the solid at the face, −k times the derivative with respect to z at z = 0, is k·s·cos(s·x). -/
theorem surface_flux_of_cosine_temperature (s x k : ℝ) (hs : 0 < s) (hx : 0 < x) (hk : 0 < k) :
    (-k) * deriv (fun z ↦ exp ((-s) * z) * cos (s * x)) 0 = k * s * cos (s * x) := by
  have hder : HasDerivAt (fun z ↦ exp ((-s) * z) * cos (s * x)) _ 0 :=
    ((hasDerivAt_id' _).const_mul (-s)).exp.mul_const (cos (s * x))
  rw [hder.deriv]
  simp
  ring

/-- The thin-layer expression for the mean temperature per unit flux equals the boundary resistance r plus the substrate's term 1/(y·s). The layer's conductivity k cancels. -/
theorem thin_layer_response_eq_boundary_add_substrate (s k r y : ℝ) (hs : 0 < s) (hk : 0 < k) (hr : 0 < r) (hy : 0 < y) :
    1 / (k * s * (y / (k * (1 + r * y * s)))) = r + 1 / (y * s) := by
  field_simp
  ring

end SurfaceTemperatureAndHeatFluxIn
